import Mathlib

/-!
# Algebraic steps in bounding the statistical error of edge roughness

The roughness σ of a resist edge is estimated by s, the root-mean-square displacement over M independent edges of length L, recorded continuously without noise. The edges are stationary and Gaussian, with known mean position and exponential covariance of correlation length ξ. Angle brackets denote ensemble averages.

The variable rr is the ratio r = s/σ, and δ = r²−1. The variable y is q = 2ξ/(ML). In the two theorems on bounds for the mean-square relative error E = ⟨(r−1)²⟩, x is the variance v = ⟨δ²⟩. In the theorem on the relative standard error ε = √Var(s)/σ, x is E itself.

The theorems are algebraic steps in bounding ε. These relations are taken as given: 0 ≤ ⟨δ³⟩ ≤ 4qv, ⟨δ⁴⟩ ≤ 24q²v+3qv, ⟨r⟩ = 1−E/2 and ε² = 1−⟨r⟩².
-/

open Real

namespace AlgebraicStepsInBoundingTheStatistical

/-- For a positive ratio r of estimated to true roughness and δ = r² − 1, the squared relative error (r − 1)² equals δ²/4 − δ³/8 + Rδ⁴ exactly, where R = (r² + 4r + 5)/(8(1 + r)⁴). -/
theorem squared_relative_error_expansion_with_remainder (rr : ℝ) (hrr : 0 < rr) :
    (rr - 1) ^ 2 = (rr ^ 2 - 1) ^ 2 / 4 - (rr ^ 2 - 1) ^ 3 / 8 + (rr ^ 2 + 4 * rr + 5) / (8 * (1 + rr) ^ 4) * (rr ^ 2 - 1) ^ 4 := by
  field_simp
  ring

/-- The difference between 5(1 + r)⁴ and the numerator r² + 4r + 5 of the remainder coefficient R equals 5r⁴ + 20r³ + 29r² + 16r. -/
theorem remainder_numerator_gap_eq_polynomial (rr : ℝ) (hrr : 0 < rr) :
    5 * (1 + rr) ^ 4 - (rr ^ 2 + 4 * rr + 5) = 5 * rr ^ 4 + 20 * rr ^ 3 + 29 * rr ^ 2 + 16 * rr := by
  ring

/-- The expression v/4 − 4qv/8, which serves as the lower bound on the mean-square relative error E, equals (v/4)(1 − 2q). Here x is v and y is q. -/
theorem mean_square_error_lower_bound_factored (y x : ℝ) (hy : 0 < y) (hx : 0 < x) :
    x / 4 - 4 * y * x / 8 = x / 4 * (1 - 2 * y) := by
  ring

/-- The expression v/4 + (5/8)(24q²v + 3qv), which serves as the upper bound on the mean-square relative error E, equals (v/4)(1 + 15q/2 + 60q²). Here x is v and y is q. -/
theorem mean_square_error_upper_bound_factored (y x : ℝ) (hy : 0 < y) (hx : 0 < x) :
    x / 4 + 5 / 8 * (24 * y ^ 2 * x + 3 * y * x) = x / 4 * (1 + 15 * y / 2 + 60 * y ^ 2) := by
  ring

/-- The squared relative standard error, written as 1 − (1 − E/2)², equals E(1 − E/4). Here x is E. -/
theorem squared_standard_error_in_terms_of_mean_square_error (x : ℝ) (hx : 0 < x) :
    1 - (1 - x / 2) ^ 2 = x * (1 - x / 4) := by
  ring

/-- The product (1 − 2q)(1 − q/4), which appears in the lower bound on ε², exceeds 1 − 9q/4 by exactly q²/2. Here y is q. -/
theorem lower_bound_factor_exceeds_linear_part_by_half_q_squared (y : ℝ) (hy : 0 < y) :
    (1 - 2 * y) * (1 - y / 4) - (1 - 9 * y / 4) = y ^ 2 / 2 := by
  ring

end AlgebraicStepsInBoundingTheStatistical
